import Mathlib

/-!
# Ligand exchange among silane, the chlorosilanes and silicon tetrachloride

In a closed ideal gas, molecules SiH₄₋ₙClₙ (n = 0,…,4, mole fractions xₙ) trade H and Cl ligands; q is the chlorine share of all ligands. The composition is collected in P(s,τ) = Σxₙsⁿ, with auxiliary variable s and dimensionless time τ. If every intermolecular H–Cl pair swaps at the same rate, a SiH₄/SiCl₄ feed evolves according to the following expression, taken as given:

P = (1−q)[v−q(s−1)exp(−τ)]⁴ + q[v+(1−q)(s−1)exp(−τ)]⁴, with v = 1−q+qs.

In a model departure from random exchange, each of a molecule's n(n−1)/2 chlorine pairs adds a molar free energy w. Both nn and jj denote the chlorine count n, treated as real.

Two molecules with n chlorines exchange to give one with n−1 and one with n+1, with equilibrium constant Kₙ = xₙ₋₁xₙ₊₁/xₙ². The symbols p1, p2, p3 stand for xₙ₋₁, xₙ, xₙ₊₁.
-/

open Real

namespace LigandExchangeAmongSilaneTheChlorosilanes

/-- At τ = 0 the expression for P(s,τ) equals (1−q) + qs⁴, the polynomial of a feed with SiH₄ fraction 1−q and SiCl₄ fraction q. -/
theorem composition_polynomial_at_time_zero_equals_feed (q s : ℝ) (hq : 0 < q) (hs : 0 < s) :
    (1 - q) * (1 - q + q * s - q * (s - 1) * exp (-0)) ^ 4 + q * (1 - q + q * s + (1 - q) * (s - 1) * exp (-0)) ^ 4 = 1 - q + q * s ^ 4 := by
  simp
  ring

/-- The second difference of the chlorine pair count n(n−1)/2 is 1: two molecules with n−1 and n+1 chlorines together hold one more pair than two molecules with n chlorines each. -/
theorem chlorine_pair_count_second_difference_eq_one (nn : ℝ) (hnn : 0 < nn) :
    (nn - 1) * (nn - 2) / 2 + (nn + 1) * nn / 2 - nn * (nn - 1) = 1 := by
  ring

/-- Twice the chlorine pair count, n(n−1), equals the square (n−2)², centered on dichlorosilane, plus the linear part 3n−4. -/
theorem twice_chlorine_pair_count_eq_centered_square_plus_linear (jj : ℝ) :
    jj * (jj - 1) = (jj - 2) ^ 2 + 3 * jj - 4 := by
  ring

/-- For positive mole fractions, the squares of the three sensitivities p·∂(ln Kₙ)/∂p, with p = p1, p2, p3 and Kₙ = p1·p3/p2², sum to 6. -/
theorem squared_log_sensitivities_of_equilibrium_constant_sum_to_six (p1 p2 p3 : ℝ) (hp1 : 0 < p1) (hp2 : 0 < p2) (hp3 : 0 < p3) :
    (p1 * deriv (fun p1 ↦ log (p1 * p3 / p2 ^ 2)) p1) ^ 2 + (p2 * deriv (fun p2 ↦ log (p1 * p3 / p2 ^ 2)) p2) ^ 2 + (p3 * deriv (fun p3 ↦ log (p1 * p3 / p2 ^ 2)) p3) ^ 2 = 6 := by
  have hder1 : HasDerivAt (fun p1 ↦ log (p1 * p3 / p2 ^ 2)) _ p1 :=
    (((hasDerivAt_id' _).mul_const p3).div_const (p2 ^ 2)).log (by positivity)
  have hder2 : HasDerivAt (fun p2 ↦ log (p1 * p3 / p2 ^ 2)) _ p2 :=
    ((hasDerivAt_const _ (p1 * p3)).fun_div ((hasDerivAt_id' _).fun_pow 2) (by positivity)).log (by positivity)
  have hder3 : HasDerivAt (fun p3 ↦ log (p1 * p3 / p2 ^ 2)) _ p3 :=
    (((hasDerivAt_id' _).const_mul p1).div_const (p2 ^ 2)).log (by positivity)
  rw [hder1.deriv, hder2.deriv, hder3.deriv]
  field_simp
  ring

end LigandExchangeAmongSilaneTheChlorosilanes
